import Mathlib

/-!
# Bond percolation on the Bethe lattice: bond probability and coordination from cluster data

Each site of an infinite tree has z bonds, each open independently with probability q. Below threshold, the mean cluster size, called Sx or v, is taken as (1 + q)/(1 − (z − 1)q). The mean number of open bonds at a site is u = zq. In the two inversion theorems k is the coordination number z. In the last theorem k is instead the branching number z − 1, and (v − 1)/(1 + kv) is the bond probability obtained from the cluster size at known z. The derivatives are the coefficients that carry errors in the data u and v into the inferred bond probability. The probability Q that no infinite open path leads outward through a given bond satisfies Q = 1 − q + qQ^(z−1).
-/

open Real

namespace BondPercolationOnTheBetheLattice

/-- For coordination number 3 and q > 0, the value Q = (1 − q)/q solves the branch equation Q = 1 − q + qQ². -/
theorem branch_equation_root_for_coordination_three (q : ℝ) (hq : 0 < q) :
    1 - q + q * ((1 - q) / q) ^ 2 = (1 - q) / q := by
  field_simp
  ring

/-- If the mean cluster size is Sx = (1 + q)/(1 − (k − 1)q), with k the coordination number, the bond probability is recovered from Sx and the mean number of open bonds kq as q = kq·Sx/(Sx − 1) − 1. -/
theorem bond_probability_from_open_bonds_and_cluster_size (k q Sx : ℝ) (hk : 0 < k) (hq : 0 < q) (hne : 1 - (k - 1) * q ≠ 0) (hne1 : Sx - 1 ≠ 0)
    (eSx : Sx = (1 + q) / (1 - (k - 1) * q)) :
    k * q * Sx / (Sx - 1) - 1 = q := by
  subst eSx
  grind

/-- If the mean cluster size is Sx = (1 + q)/(1 − (k − 1)q), the coordination number k is the reciprocal of Sx/(Sx − 1) − 1/(kq), where kq is the mean number of open bonds at a site. -/
theorem coordination_from_open_bonds_and_cluster_size (k q Sx : ℝ) (hk : 0 < k) (hq : 0 < q) (hne : 1 - (k - 1) * q ≠ 0)
    (hne1 : Sx / (Sx - 1) - 1 / (k * q) ≠ 0) (hne2 : Sx - 1 ≠ 0)
    (eSx : Sx = (1 + q) / (1 - (k - 1) * q)) :
    1 / (Sx / (Sx - 1) - 1 / (k * q)) = k := by
  subst eSx
  grind

/-- At fixed mean cluster size v ≠ 1, the inferred bond probability uv/(v − 1) − 1 has derivative v/(v − 1) with respect to the mean number of open bonds u. -/
theorem deriv_bond_probability_wrt_open_bonds (u v : ℝ) (hu : 0 < u) (hv : 0 < v) (hne : v - 1 ≠ 0) :
    deriv (fun u ↦ u * v / (v - 1) - 1) u = v / (v - 1) := by
  have hder : HasDerivAt (fun u ↦ u * v / (v - 1) - 1) _ u :=
    (((hasDerivAt_id' _).mul_const v).div_const (v - 1)).sub_const 1
  rw [hder.deriv]
  ring

/-- At fixed mean number of open bonds u, the inferred bond probability uv/(v − 1) − 1 has derivative −u/(v − 1)² with respect to the mean cluster size v, for v ≠ 1. -/
theorem deriv_bond_probability_wrt_cluster_size (u v : ℝ) (hu : 0 < u) (hv : 0 < v) (hne : v - 1 ≠ 0) (hne1 : (v - 1) ^ 2 ≠ 0) :
    deriv (fun v ↦ u * v / (v - 1) - 1) v = (-u) / (v - 1) ^ 2 := by
  have hder : HasDerivAt (fun v ↦ u * v / (v - 1) - 1) _ v :=
    (((hasDerivAt_id' _).const_mul u).fun_div ((hasDerivAt_id' _).sub_const 1) hne).sub_const 1
  rw [hder.deriv]
  ring

/-- At fixed branching number k = z − 1, the inferred bond probability (v − 1)/(1 + kv) has derivative (1 + k)/(1 + kv)² with respect to the mean cluster size v. -/
theorem deriv_bond_probability_wrt_cluster_size_at_fixed_branching (v k : ℝ) (hv : 0 < v) (hk : 0 < k) :
    deriv (fun v ↦ (v - 1) / (1 + k * v)) v = (1 + k) / (1 + k * v) ^ 2 := by
  have hder : HasDerivAt (fun v ↦ (v - 1) / (1 + k * v)) _ v :=
    ((hasDerivAt_id' _).sub_const 1).fun_div (((hasDerivAt_id' _).const_mul k).const_add 1) (by positivity)
  rw [hder.deriv]
  ring

end BondPercolationOnTheBetheLattice
